import Mathlib

/-!
# Theta scheme for heat conduction with an explicit convective surface node

Heat flows in one dimension through a solid with constant properties and no internal source. The theta scheme computes temperatures on a uniform grid, weighting the second difference at the new time level by th and at the old one by 1 − th. The mesh ratio r is diffusivity times time step over node spacing squared, and S is sin²(kΔx/2) for a Fourier mode of wave number k and node spacing Δx.

At the surface, a half cell exchanges heat with a coolant in an explicit step. K0 is the conductivity, C0 the heat capacity per volume, d the node spacing, s the time step and H0 the heat transfer coefficient. U0 and U1 are the old temperatures of the surface node and its neighbour, and Uc is the coolant temperature. The cell Biot number is b = H0·d/K0, and ps is the decay ratio of an error pattern (−ps)^j at node j.
-/

open Real

namespace ThetaSchemeForHeatConductionWith

/-- The amplification factor (1 − 4(1 − th)rS)/(1 + 4·th·r·S) of a Fourier mode has the derivative −4r/(1 + 4·th·r·S)² with respect to S. -/
theorem deriv_amplification_factor (r th S : ℝ) (hr : 0 < r) (hth : 0 < th) (hS : 0 < S) :
    deriv (fun S ↦ (1 - 4 * (1 - th) * r * S) / (1 + 4 * th * r * S)) S = (-4) * r / (1 + 4 * th * r * S) ^ 2 := by
  have hder : HasDerivAt (fun S ↦ (1 - 4 * (1 - th) * r * S) / (1 + 4 * th * r * S)) _ S :=
    (((hasDerivAt_id' _).const_mul (4 * (1 - th) * r)).const_sub 1).fun_div (((hasDerivAt_id' _).const_mul (4 * th * r)).const_add 1) (by positivity)
  rw [hder.deriv]
  ring

/-- For the weight th = 1/2 − 1/(12r), the bracket 1/12 + r(th − 1/2) of the leading truncation error is zero. The equation is written with 1 added to both sides. -/
theorem leading_error_bracket_vanishes (r : ℝ) (hr : 0 < r) :
    1 + 1 / 12 + r * (1 / 2 - 1 / (12 * r) - 1 / 2) = 1 := by
  field_simp
  ring

/-- For the weight th = 1/2 − 1/(12r), the quantity 4(1 − th)r, which must not exceed 1 if no mode is to reverse its sign, equals 2r + 1/3. -/
theorem oscillation_bound_at_error_cancelling_weight (r : ℝ) (hr : 0 < r) :
    4 * (1 - (1 / 2 - 1 / (12 * r))) * r = 2 * r + 1 / 3 := by
  field_simp
  ring

/-- The new surface temperature from the explicit energy balance of the half cell equals a combination of U0, U1 and Uc with the coefficients 1 − 2r(1 + b), 2r and 2rb, where r = K0·s/(C0·d²) and b = H0·d/K0. -/
theorem surface_update_from_energy_balance (K0 C0 d s H0 U0 U1 Uc : ℝ) (hK0 : 0 < K0) (hC0 : 0 < C0) (hd : 0 < d) (hs : 0 < s)
    (hH0 : 0 < H0) (hU0 : 0 < U0) (hU1 : 0 < U1) (hUc : 0 < Uc) :
    U0 + s * (H0 * (Uc - U0) + K0 * (U1 - U0) / d) / (C0 * d / 2) = (1 - 2 * K0 * s / (C0 * d ^ 2) * (1 + H0 * d / K0)) * U0 + 2 * K0 * s / (C0 * d ^ 2) * U1 + 2 * K0 * s / (C0 * d ^ 2) * (H0 * d / K0) * Uc := by
  field_simp
  ring

/-- For ps = √(1 + b²) − b, the value 2(1 + b) + 2ps that the surface row gives for the eigenvalue of the alternating error pattern equals 2 + 2√(1 + b²). -/
theorem surface_pattern_eigenvalue (b ps : ℝ) (hb : 0 < b) (eps : ps = √(1 + b ^ 2) - b) :
    2 * (1 + b) + 2 * ps = 2 + 2 * √(1 + b ^ 2) := by
  subst eps
  ring

end ThetaSchemeForHeatConductionWith
